import Mathlib

/-!
# Conductivity of pure water containing dissolved carbon dioxide

Water contains dissolved carbon dioxide, and its only ions are H⁺, OH⁻ and HCO₃⁻; carbonate is neglected. Activities equal concentrations, and the molar ionic conductivities λ are constant.

x is the concentration of H⁺, W = [H⁺][OH⁻] is the ion product of water, and Ka = [H⁺][HCO₃⁻]/[CO₂] is the acidity constant, where [CO₂] counts all dissolved carbon dioxide, hydrated or not. The conductivity coefficients are p = λ(H⁺) + λ(HCO₃⁻) and r = λ(OH⁻) − λ(HCO₃⁻), both taken as positive.

Charge balance gives [HCO₃⁻] = x − W/x. The total inorganic carbon, carbon dioxide plus bicarbonate, is then (x − W/x)(1 + x/Ka), and the conductivity is p x + r W/x. The slope of conductivity against total inorganic carbon is the ratio of their derivatives with respect to x.
-/

open Real

namespace ConductivityOfPureWaterContainingDissolved

/-- The derivative of the total inorganic carbon with respect to the H⁺ concentration is 1 + W/x² + 2x/Ka. -/
theorem deriv_total_inorganic_carbon (x W Ka : ℝ) (hx : 0 < x) (hW : 0 < W) (hKa : 0 < Ka) :
    deriv (fun x ↦ (x - W / x) * (1 + x / Ka)) x = 1 + W / x ^ 2 + 2 * x / Ka := by
  have hder : HasDerivAt (fun x ↦ (x - W / x) * (1 + x / Ka)) _ x :=
    ((hasDerivAt_id' _).fun_sub ((hasDerivAt_const _ W).fun_div (hasDerivAt_id' _) (by positivity))).fun_mul (((hasDerivAt_id' _).div_const Ka).const_add 1)
  rw [hder.deriv]
  field_simp
  ring

/-- The derivative of the conductivity with respect to the H⁺ concentration is p − rW/x². -/
theorem deriv_conductivity (x W p r : ℝ) (hx : 0 < x) (hW : 0 < W) (hp : 0 < p) (hr : 0 < r) :
    deriv (fun x ↦ p * x + r * W / x) x = p - r * W / x ^ 2 := by
  have hder : HasDerivAt (fun x ↦ p * x + r * W / x) _ x :=
    ((hasDerivAt_id' _).const_mul p).fun_add ((hasDerivAt_const _ (r * W)).fun_div (hasDerivAt_id' _) (by positivity))
  rw [hder.deriv]
  ring

/-- This is the derivative, with respect to the H⁺ concentration, of the slope of conductivity against total inorganic carbon. -/
theorem deriv_slope_of_conductivity_against_carbon (x W Ka p r : ℝ) (hx : 0 < x) (hW : 0 < W) (hKa : 0 < Ka) (hp : 0 < p) (hr : 0 < r) :
    deriv (fun x ↦ (p - r * W / x ^ 2) / (1 + W / x ^ 2 + 2 * x / Ka)) x = 2 * ((p + r) * W + (3 * r * W * x - p * x ^ 3) / Ka) / (x ^ 3 * (1 + W / x ^ 2 + 2 * x / Ka) ^ 2) := by
  have hder : HasDerivAt (fun x ↦ (p - r * W / x ^ 2) / (1 + W / x ^ 2 + 2 * x / Ka)) _ x :=
    (((hasDerivAt_const _ (r * W)).fun_div ((hasDerivAt_id' _).fun_pow 2) (by positivity)).const_sub p).fun_div ((((hasDerivAt_const _ W).fun_div ((hasDerivAt_id' _).fun_pow 2) (by positivity)).const_add 1).fun_add (((hasDerivAt_id' _).const_mul 2).div_const Ka)) (by positivity)
  rw [hder.deriv]
  field_simp
  ring

/-- At the H⁺ concentration of carbon-free water, x = √W, the slope of conductivity against total inorganic carbon equals (p − r)/(2(1 + √W/Ka)). -/
theorem slope_at_carbon_free_water (W Ka p r : ℝ) (hW : 0 < W) (hKa : 0 < Ka) (hp : 0 < p) (hr : 0 < r) :
    (p - r * W / (√W) ^ 2) / (1 + W / (√W) ^ 2 + 2 * √W / Ka) = (p - r) / (2 * (1 + √W / Ka)) := by
  grind

end ConductivityOfPureWaterContainingDissolved
